import Mathlib

/-!
# Surface and grain-boundary scattering in a film whose grain size scales with its thickness

A metal film of thickness d has grain boundaries at mean distance D = cc·d along the current. Inside a grain, the resistivity is ρ₀ and the electron mean free path is λ. The fraction of electrons reflected specularly at each surface is p, and q is an increase in p. The grain-boundary reflection coefficient is r, and g = r/(1−r).

For grain boundaries alone (Mayadas–Shatzkes model), the conductivity relative to the grain interior is 3∫₀¹ w³/(w+a) dw. Here w is the magnitude of the cosine between electron velocity and current, and a = λg/D.

Surface losses (Fuchs–Sondheimer model) and grain-boundary losses are assumed small and additive. To first order in λ/d, the resistivity is then ρ = ρ₀ + x1·S, with x1 = ρ₀λ/d and S = 3(1−p)/8 + 3g/(2·cc). This film law is taken as given.
-/

open Real

namespace SurfaceAndGrainBoundaryScatteringIn

/-- For positive w and a, the integrand w³/(w+a) of the grain-boundary conductivity equals w² − a·w plus the remainder a²·w/(w+a). -/
theorem grain_boundary_integrand_decomposition (w a : ℝ) (hw : 0 < w) (ha : 0 < a) :
    w ^ 3 / (w + a) = w ^ 2 - a * w + a ^ 2 * w / (w + a) := by
  field_simp
  ring

/-- At a fixed ratio cc of grain size to thickness, raising the specularity p by q and raising g by cc·q/4 leaves the combination S unchanged. -/
theorem scattering_combination_unchanged_by_compensating_shift (p g q cc : ℝ) (hp : 0 < p) (hg : 0 < g) (hq : 0 < q) (hcc : 0 < cc) :
    3 * (1 - p - q) / 8 + 3 * (g + cc * q / 4) / (2 * cc) = 3 * (1 - p) / 8 + 3 * g / (2 * cc) := by
  field_simp
  ring

/-- The derivative of the first-order excess resistivity x1·S with respect to the specularity p, at fixed r, cc and x1, is −3·x1/8. -/
theorem excess_resistivity_deriv_specularity (r p cc x1 : ℝ) (hr : 0 < r) (hp : 0 < p) (hcc : 0 < cc) (hx1 : 0 < x1)
    (hne : 2 * cc * (1 - r) ≠ 0) :
    deriv (fun p ↦ x1 * (3 * (1 - p) / 8 + 3 * r / (2 * cc * (1 - r)))) p = (-3) * x1 / 8 := by
  have hder : HasDerivAt (fun p ↦ x1 * (3 * (1 - p) / 8 + 3 * r / (2 * cc * (1 - r)))) _ p :=
    (((((hasDerivAt_id' _).const_sub 1).const_mul 3).div_const 8).add_const (3 * r / (2 * cc * (1 - r)))).const_mul x1
  rw [hder.deriv]
  ring

/-- For r ≠ 1, the derivative of the first-order excess resistivity x1·S with respect to the grain-boundary reflection coefficient r, at fixed p, cc and x1, is 3·x1/(2·cc·(1−r)²). -/
theorem excess_resistivity_deriv_reflection_coefficient (r p cc x1 : ℝ) (hr : 0 < r) (hp : 0 < p) (hcc : 0 < cc) (hx1 : 0 < x1)
    (hne : 2 * cc * (1 - r) ≠ 0) (hne1 : 2 * cc * (1 - r) ^ 2 ≠ 0) :
    deriv (fun r ↦ x1 * (3 * (1 - p) / 8 + 3 * r / (2 * cc * (1 - r)))) r = 3 * x1 / (2 * cc * (1 - r) ^ 2) := by
  have hder : HasDerivAt (fun r ↦ x1 * (3 * (1 - p) / 8 + 3 * r / (2 * cc * (1 - r)))) _ r :=
    ((((hasDerivAt_id' _).const_mul 3).fun_div (((hasDerivAt_id' _).const_sub 1).const_mul (2 * cc)) hne).const_add (3 * (1 - p) / 8)).const_mul x1
  rw [hder.deriv]
  field_simp
  ring

end SurfaceAndGrainBoundaryScatteringIn
